import Mathlib

/-!
# Zeros of the degree-2 truncated delta kernel and a cubic harmonic decomposition

Truncating the completeness relation of the spherical harmonics at degree 2 gives the kernel K₂ = 3(5x²+2x−1)/(8π), where x is the cosine of the angle between two directions. Its zeros are xp = (−1+√6)/5 and xm = (−1−√6)/5. Nine unit vectors nᵢ making the matrix K₂(nᵢ·nⱼ) diagonal would sum to zero. Of the eight other than n₁, p have cosine xp with n₁ and 8−p have cosine xm; p is treated as a real variable.

Separately, a model Fermi surface of cubic symmetry has radius k₀(1+εg), with constants k₀ and ε, and g = 27·mono on the unit sphere. Here X, Y, Z are Cartesian coordinates, rsq = X²+Y²+Z² is the squared radius, and mono = X²Y²Z². The polynomials H4 = X⁴+Y⁴+Z⁴−3·rsq²/5 and H6 = mono+rsq·H4/22−rsq³/105 have degrees 4 and 6; that they are harmonic is taken as known.
-/

open Real

namespace ZerosOfTheDegreeTruncatedDelta

/-- The quadratic 5x² + 2x − 1 in the kernel K₂ factors as 5(x − xp)(x − xm). -/
theorem degree_two_kernel_quadratic_factorization (x xm xp : ℝ) (exm : xm = ((-1) - √6) / 5) (exp : xp = ((-1) + √6) / 5) :
    5 * (x - xp) * (x - xm) = 5 * x ^ 2 + 2 * x - 1 := by
  subst exp exm
  grind

/-- Five times the sum 1 + p·xp + (8 − p)·xm of the cosines between n₁ and the nine directions equals (2p − 8)√6 − 3. -/
theorem nine_direction_cosine_sum_closed_form (p xm xp : ℝ) (exm : xm = ((-1) - √6) / 5) (exp : xp = ((-1) + √6) / 5) :
    5 * (1 + p * xp + (8 - p) * xm) = (2 * p - 8) * √6 - 3 := by
  subst exp exm
  ring

end ZerosOfTheDegreeTruncatedDelta
